import Mathlib

/-!
# Algebraic steps towards the ALPB solvation energy of charges in a sphere

Fixed point charges qᵢ lie in a sphere of radius aa and relative permittivity ei, in salt-free solvent of relative permittivity eo; b = ei/eo and 1/(4πε₀) = 1. Two points at distances r, r1 from the centre subtend an angle with cosine u; f2 is their squared generalised Born distance f². The net charge is qq, and ss = Σᵢⱼqᵢqⱼ/fᵢⱼ − qq²/aa.

In Kirkwood's solvation energy series, multipole order n carries the factor 1/(1+b·n/(n+1)). The analytical linearised Poisson–Boltzmann (ALPB) approximation replaces n/(n+1), for n≥1, by a constant. Its least-squares fit weights order n by om2, for one position uniform in radius and one in volume; nu = 2n+1. A variational route uses a trial potential with amplitude qq/eo for the monopole and awx for the non-monopole part, whose inner-to-outer ratio of Dirichlet integrals is al.
-/

open Real

namespace AlgebraicStepsTowardsTheAlpbSolvation

/-- The quantity f2 = aa² − 2·r·r1·u + r²·r1²/aa² equals the squared distance between the two points plus the product of their effective radii aa − r²/aa and aa − r1²/aa. -/
theorem generalised_born_distance_sq_eq_distance_sq_add_radii_product (aa r r1 u f2 : ℝ) (haa : 0 < aa) (hr : 0 < r) (hr1 : 0 < r1)
    (ef2 : f2 = aa ^ 2 - 2 * r * r1 * u + r ^ 2 * r1 ^ 2 / aa ^ 2) :
    f2 = r ^ 2 - 2 * r * r1 * u + r1 ^ 2 + (aa - r ^ 2 / aa) * (aa - r1 ^ 2 / aa) := by
  subst ef2
  field_simp
  ring

/-- For b > 0, the dipole Kirkwood factor 1/(1 + b/2) exceeds the high-order limiting value 1/(1 + b) by b/((1 + b)(2 + b)). -/
theorem kirkwood_factor_interval_width (b : ℝ) (hb : 0 < b) :
    1 / (1 + b / 2) - 1 / (1 + b) = b / ((1 + b) * (2 + b)) := by
  field_simp
  ring

/-- The least-squares weight om2 = 3/(nu²(nu + 2)) equals 3/2 times the difference of 1/nu² and 1/(nu(nu + 2)). -/
theorem least_squares_weight_decomposition (n nu om2 : ℝ) (hn : 0 < n) (enu : nu = 2 * n + 1) (eom2 : om2 = 3 / (nu ^ 2 * (nu + 2))) :
    om2 = 3 / 2 * (1 / nu ^ 2 - 1 / (nu * (nu + 2))) := by
  subst eom2 enu
  field_simp
  ring

/-- The least-squares weight om2 = 3/(nu²(nu + 2)), divided by n + 1, equals 3·[1/nu² − 2/(nu(nu + 1)) + 1/(nu(nu + 2))]. -/
theorem least_squares_weight_div_order_succ_decomposition (n nu om2 : ℝ) (hn : 0 < n) (enu : nu = 2 * n + 1) (eom2 : om2 = 3 / (nu ^ 2 * (nu + 2))) :
    om2 / (n + 1) = 3 * (1 / nu ^ 2 - 2 / (nu * (nu + 1)) + 1 / (nu * (nu + 2))) := by
  subst eom2 enu
  field_simp
  ring

/-- For positive qq, ss, al, aa, ei and eo, the variational expression at the amplitudes qq/eo and awx = (1 + al)/(eo + al·ei), plus the grounded-sphere energy −(qq²/aa + ss)/(2·ei), equals the ALPB energy with constant al. That energy is −½(1/ei − 1/eo)·(ss + qq²/aa + al·b·qq²/aa)/(1 + al·b), where b = ei/eo. -/
theorem trial_energy_eq_alpb_energy (al aa ss qq ei eo awx : ℝ) (hal : 0 < al) (haa : 0 < aa) (hss : 0 < ss) (hqq : 0 < qq)
    (hei : 0 < ei) (heo : 0 < eo) (eawx : awx = (1 + al) / (eo + al * ei)) :
    qq / eo * qq / aa + awx * ss - eo / 2 * ((qq / eo) ^ 2 / aa + awx ^ 2 * ss * (1 + al * ei / eo) / (1 + al)) - (qq ^ 2 / aa + ss) / (2 * ei) = (-(1 / ei - 1 / eo)) / 2 * (ss + qq ^ 2 / aa + al * ei / eo * qq ^ 2 / aa) / (1 + al * ei / eo) := by
  subst eawx
  field_simp
  ring

/-- When one point is inverted in the sphere, so that r becomes aa²/r, the squared generalised Born distance equals (aa/r)² times the squared ordinary distance between the two original points. -/
theorem generalised_born_distance_sq_at_inverted_point (aa r r1 u : ℝ) (haa : 0 < aa) (hr : 0 < r) (hr1 : 0 < r1) :
    aa ^ 2 - 2 * (aa ^ 2 / r) * r1 * u + (aa ^ 2 / r) ^ 2 * r1 ^ 2 / aa ^ 2 = (aa / r) ^ 2 * (r ^ 2 - 2 * r * r1 * u + r1 ^ 2) := by
  field_simp

end AlgebraicStepsTowardsTheAlpbSolvation
